import Mathlib

/-!
# The Landsberg limit and the entropy of a radiation mode

A steady-state converter receives a black-body beam filling the hemisphere, may emit radiation through the same aperture, and exchanges heat with one reservoir. Ta is the reservoir temperature, Tb the beam temperature, and z = Ta/Tb. Black-body radiation at temperature T carries the energy flux σT⁴ and the entropy flux (4/3)σT³, where σ is the Stefan–Boltzmann constant. The maximum work per unit area and time is taken as σ(Tb⁴ − Ta⁴) − (4/3)σTa(Tb³ − Ta³). Its ratio to the incoming energy flux σTb⁴ is the Landsberg efficiency; the Carnot efficiency is 1 − z. For a mode of chaotic radiation (geometrically distributed photon number), n is the mean photon number, and the entropy in units of Boltzmann's constant is (1 + n) log(1 + n) − n log n, with log the natural logarithm. The theorems are algebraic identities between these expressions.
-/

open Real

namespace TheLandsbergLimitAndTheEntropy

/-- For a positive temperature ratio z, the Landsberg efficiency 1 − 4z/3 + z⁴/3 factorises as (1 − z)²(3 + 2z + z²)/3. -/
theorem landsberg_efficiency_factorization (z : ℝ) (hz : 0 < z) :
    1 - 4 * z / 3 + z ^ 4 / 3 = (1 - z) ^ 2 * (3 + 2 * z + z ^ 2) / 3 := by
  ring

/-- For a positive temperature ratio z, the Carnot efficiency minus the Landsberg efficiency equals z(1 − z³)/3. -/
theorem carnot_minus_landsberg_efficiency (z : ℝ) (hz : 0 < z) :
    1 - z - (1 - 4 * z / 3 + z ^ 4 / 3) = z * (1 - z ^ 3) / 3 := by
  ring

/-- For positive temperatures, the expression for the maximum work from a black-body beam, divided by σ, equals Tb⁴ times the Landsberg efficiency at the ratio Ta/Tb. -/
theorem max_work_eq_energy_flux_mul_landsberg_efficiency (Ta Tb : ℝ) (hTa : 0 < Ta) (hTb : 0 < Tb) :
    Tb ^ 4 - Ta ^ 4 - 4 * Ta * (Tb ^ 3 - Ta ^ 3) / 3 = Tb ^ 4 * (1 - 4 * (Ta / Tb) / 3 + (Ta / Tb) ^ 4 / 3) := by
  field_simp
  ring

/-- For a positive mean photon number n, the entropy of a chaotic mode in units of Boltzmann's constant is the sum of n(1 − log n) and the remainder (1 + n) log(1 + n) − n. -/
theorem mode_entropy_split (n : ℝ) (hn : 0 < n) :
    n * (1 - log n) + ((1 + n) * log (1 + n) - n) = (1 + n) * log (1 + n) - n * log n := by
  ring

end TheLandsbergLimitAndTheEntropy
